import Mathlib

/-!
# Trap-to-exciton electron transfer in a nanocrystal: energy gap and Stokes shift with unequal force constants

In a semiconductor nanocrystal an electron moves from a surface trap (state 1) to a delocalised exciton (state 2). Both energies, E1 and E2, are harmonic in the reaction field q along the transfer dipole. The minimum of E1 is at q = 0 with energy zero, that of E2 at q = d > 0 with energy G. The force constants are K1 = k2 + w for state 1 and k2 for state 2, with k2, w > 0. The gap is E2 − E1, written Xq at field q.

A1 = −K1/w and A2 = −k2/w are the force constants divided by their difference k2 − K1. The variance parameters of the gap are L1 = k2²d²/(2K1) in state 1 and L2 = K1²d²/(2k2) in state 2. Xs = G − L1·A1²/A2 is the upper bound of the gap, and t is the thermal energy k_BT.
-/

open Real

namespace TrapToExcitonElectronTransferIn

/-- At any q > 0, the gap Xq equals its upper bound Xs minus w/2 times the square of q + k2·d/w. -/
theorem gap_eq_upper_bound_sub_square (k2 w d q G K1 E1 E2 Xq A1 A2 L1 Xs : ℝ) (hk2 : 0 < k2) (hw : 0 < w) (hd : 0 < d)
    (hq : 0 < q) (hne : A2 ≠ 0) (eK1 : K1 = k2 + w) (eE1 : E1 = K1 * q ^ 2 / 2)
    (eE2 : E2 = G + k2 * (q - d) ^ 2 / 2) (eXq : Xq = E2 - E1) (eA1 : A1 = (-K1) / w)
    (eA2 : A2 = (-k2) / w) (eL1 : L1 = k2 ^ 2 * d ^ 2 / (2 * K1))
    (eXs : Xs = G - L1 * A1 ^ 2 / A2) :
    Xq = Xs - w * (q + k2 * d / w) ^ 2 / 2 := by
  subst eXs eL1 eA2 eA1 eXq eE2 eE1 eK1
  field_simp
  ring

/-- The variance parameters of the two states are tied together by A1³·L1 = A2³·L2. -/
theorem cubic_constraint_on_variance_parameters (k2 w d K1 A1 A2 L1 L2 : ℝ) (hk2 : 0 < k2) (hw : 0 < w) (hd : 0 < d) (eK1 : K1 = k2 + w)
    (eA1 : A1 = (-K1) / w) (eA2 : A2 = (-k2) / w) (eL1 : L1 = k2 ^ 2 * d ^ 2 / (2 * K1))
    (eL2 : L2 = K1 ^ 2 * d ^ 2 / (2 * k2)) :
    A1 ^ 3 * L1 = A2 ^ 3 * L2 := by
  subst eL2 eL1 eA2 eA1 eK1
  field_simp

/-- At the minimum of state 1, the gap equals Xs + A1·L1. -/
theorem gap_at_state_one_minimum (k2 w d G K1 A1 L1 A2 Xs : ℝ) (hk2 : 0 < k2) (hw : 0 < w) (hd : 0 < d) (hne : A2 ≠ 0)
    (eK1 : K1 = k2 + w) (eA1 : A1 = (-K1) / w) (eL1 : L1 = k2 ^ 2 * d ^ 2 / (2 * K1))
    (eA2 : A2 = (-k2) / w) (eXs : Xs = G - L1 * A1 ^ 2 / A2) :
    G + k2 * (0 - d) ^ 2 / 2 - (k2 + w) * 0 ^ 2 / 2 = Xs + A1 * L1 := by
  subst eXs eA2 eL1 eA1 eK1
  field_simp
  ring

/-- At the minimum of state 2, the gap equals Xs + A2·L2. -/
theorem gap_at_state_two_minimum (k2 w d G A2 K1 L2 A1 L1 Xs : ℝ) (hk2 : 0 < k2) (hw : 0 < w) (hd : 0 < d) (hne : A2 ≠ 0)
    (eA2 : A2 = (-k2) / w) (eK1 : K1 = k2 + w) (eL2 : L2 = K1 ^ 2 * d ^ 2 / (2 * k2))
    (eA1 : A1 = (-K1) / w) (eL1 : L1 = k2 ^ 2 * d ^ 2 / (2 * K1))
    (eXs : Xs = G - L1 * A1 ^ 2 / A2) :
    G + k2 * (d - d) ^ 2 / 2 - (k2 + w) * d ^ 2 / 2 = Xs + A2 * L2 := by
  subst eXs eL1 eA1 eL2 eK1 eA2
  field_simp
  ring

/-- Let the gap variance in state 1 be the sum of a linear part (k2·d)²·t/K1 and a quadratic part w²·t²/(2K1²). Divided by 2t, this variance equals L1 + t/(4A1²). -/
theorem reduced_gap_variance_in_state_one (k2 w d t K1 A1 L1 : ℝ) (hk2 : 0 < k2) (hw : 0 < w) (hd : 0 < d) (ht : 0 < t)
    (hne : 4 * A1 ^ 2 ≠ 0) (eK1 : K1 = k2 + w) (eA1 : A1 = (-K1) / w)
    (eL1 : L1 = k2 ^ 2 * d ^ 2 / (2 * K1)) :
    ((k2 * d) ^ 2 * t / K1 + w ^ 2 * t ^ 2 / (2 * K1 ^ 2)) / (2 * t) = L1 + t / (4 * A1 ^ 2) := by
  subst eL1 eA1 eK1
  field_simp
  ring

/-- The Stokes shift, which is the gap at the minimum of state 1 minus the gap at the minimum of state 2, equals 2·L1·A1·(A1 + 1/2)/A2². -/
theorem stokes_shift_from_variance_parameter (k2 w d G K1 A1 A2 L1 : ℝ) (hk2 : 0 < k2) (hw : 0 < w) (hd : 0 < d) (hne : A2 ^ 2 ≠ 0)
    (eK1 : K1 = k2 + w) (eA1 : A1 = (-K1) / w) (eA2 : A2 = (-k2) / w)
    (eL1 : L1 = k2 ^ 2 * d ^ 2 / (2 * K1)) :
    G + k2 * (0 - d) ^ 2 / 2 - (k2 + w) * 0 ^ 2 / 2 - (G + k2 * (d - d) ^ 2 / 2 - (k2 + w) * d ^ 2 / 2) = 2 * L1 * A1 * (A1 + 1 / 2) / A2 ^ 2 := by
  subst eL1 eA2 eA1 eK1
  field_simp
  ring

end TrapToExcitonElectronTransferIn
